import Mathlib

/-!
# Trial potential of a fully depleted p-base in a GaN trench MOSFET

The p-base of a GaN trench MOSFET is modelled in one dimension, with uniform acceptor density N_A and constant permittivity ε. The coordinate x runs from the drift junction (x = 0) to the source junction (x = T), so T is the base thickness. K = qN_A/ε, with q the elementary charge. G is the electric field along +x at the drift junction, and U is the potential at the source junction, measured from neutral base material. If the whole base is assumed depleted, Poisson's equation u″ = K with u′(0) = −G and u(T) = U gives the trial potential u(x) = U + G(T − x) − K(T² − x²)/2. The theorems are algebraic identities for this expression, with x, T, K, G and U positive. The length G/K is the depleted width whose acceptor charge ends the field G.
-/

open Real

namespace TrialPotentialOfAFullyDepleted

/-- The trial potential of the fully depleted base can be written as u(x) = U + (K/2)[(x − G/K)² − (T − G/K)²]. -/
theorem trial_potential_completed_square (x T K G U : ℝ) (hx : 0 < x) (hT : 0 < T) (hK : 0 < K) (hG : 0 < G) (hU : 0 < U) :
    U + G * (T - x) - K * (T ^ 2 - x ^ 2) / 2 = U + K * ((x - G / K) ^ 2 - (T - G / K) ^ 2) / 2 := by
  field_simp
  ring

/-- At x = G/K, the vertex of the parabola, the trial potential has the value U − (K/2)(T − G/K)². -/
theorem trial_potential_value_at_vertex (T K G U : ℝ) (hT : 0 < T) (hK : 0 < K) (hG : 0 < G) (hU : 0 < U) :
    U + G * (T - G / K) - K * (T ^ 2 - (G / K) ^ 2) / 2 = U - K * (T - G / K) ^ 2 / 2 := by
  field_simp
  ring

end TrialPotentialOfAFullyDepleted
